import Mathlib

/-!
# Square-root growth of the saturated depth in a pore with a self-limiting adsorbate

An ideal gas enters a semi-infinite cylindrical pore of diameter dq, initially empty with a bare wall. From time zero the number density at the mouth is held at nq; tq is the elapsed time and vq the mean molecular speed. Molecules do not collide with each other; at the wall they bind irreversibly, up to Nq per area, or are re-emitted diffusely. Transport follows Fick's law with the Knudsen coefficient D = vq·dq/3. With fast adsorption and negligible storage in the gas, the density falls linearly to zero at a sharp front at depth L = dq·√(vq·nq·tq/(6Nq)).

The storage parameter ε = nq·dq/(4Nq) is the ratio of molecules in the gas at density nq to wall sites. For a sticking probability sq on the bare wall, w = dq/√(3sq) is the length scale of the front and u₀ = sq·vq·nq·tq/(4Nq) the dimensionless exposure at the mouth.
-/

open Real

namespace SquareRootGrowthOfTheSaturated

/-- The length L = dq·√(vq·nq·tq/(6Nq)) satisfies the balance of molecules at the front: the rate Nq·π·dq·dL/dtq at which the wall binds molecules equals the Knudsen flow (π·vq·dq³/12)·nq/L. -/
theorem saturated_length_satisfies_front_balance (vq dq nq Nq tq : ℝ) (hvq : 0 < vq) (hdq : 0 < dq) (hnq : 0 < nq) (hNq : 0 < Nq)
    (htq : 0 < tq) :
    Nq * π * dq * deriv (fun tq ↦ dq * √(vq * nq * tq / (6 * Nq))) tq = π * vq * dq ^ 3 / 12 * nq / (dq * √(vq * nq * tq / (6 * Nq))) := by
  have hder : HasDerivAt (fun tq ↦ dq * √(vq * nq * tq / (6 * Nq))) _ tq :=
    ((((hasDerivAt_id' _).const_mul (vq * nq)).div_const (6 * Nq)).sqrt (by positivity)).const_mul dq
  rw [hder.deriv]
  field_simp
  ring

/-- With the storage parameter ε and the Knudsen coefficient D, the product 2·ε·D·tq equals dq²·vq·nq·tq/(6Nq), which is L². -/
theorem saturated_length_squared_from_storage_parameter (vq dq nq Nq tq : ℝ) (hvq : 0 < vq) (hdq : 0 < dq) (hnq : 0 < nq) (hNq : 0 < Nq)
    (htq : 0 < tq) :
    2 * (nq * dq / (4 * Nq)) * (vq * dq / 3) * tq = dq ^ 2 * vq * nq * tq / (6 * Nq) := by
  ring

/-- With the front length scale w and the exposure u₀ at the mouth, the product 2·w²·u₀ equals dq²·vq·nq·tq/(6Nq), which is L². The sticking probability sq cancels. -/
theorem saturated_length_squared_from_front_scale_and_exposure (vq dq nq Nq tq sq : ℝ) (hvq : 0 < vq) (hdq : 0 < dq) (hnq : 0 < nq) (hNq : 0 < Nq)
    (htq : 0 < tq) (hsq : 0 < sq) :
    2 * (dq ^ 2 / (3 * sq)) * (sq * vq * nq * tq / (4 * Nq)) = dq ^ 2 * vq * nq * tq / (6 * Nq) := by
  field_simp
  ring

end SquareRootGrowthOfTheSaturated
